import Mathlib

/-!
# End temperature and differential conductance of a self-heated metallic filament

A straight metallic filament of length d and uniform cross-sectional area ar carries a steady current cur and is heated by Joule heat alone. Heat leaves only through its two ends, both held at the absolute temperature t0. Temperature and current density are uniform over each cross-section. Ohm's law holds locally, the thermal conductivity kap is constant, and the Wiedemann-Franz law holds at each point with the constant Lorenz number lor.

With x measured from the middle of the filament and k = cur·√lor/(kap·ar), the temperature profile is t0·cos(k·x)/cos(k·d/2). The voltage between the ends is v, and the current as a function of it is g·vs·arctan(v/vs). Here g = kap·ar/(lor·t0·d) is the conductance at vanishing current, and vs = 2·t0·√lor is the voltage scale.
-/

open Real

namespace EndTemperatureAndDifferentialConductanceOf

/-- At the filament end x = d/2, the cosine temperature profile takes the value t0, provided that the cosine in its denominator is nonzero. -/
theorem temperature_profile_at_filament_end (t0 lor kap d ar cur : ℝ) (ht0 : 0 < t0) (hlor : 0 < lor) (hkap : 0 < kap) (hd : 0 < d)
    (har : 0 < ar) (hcur : 0 < cur) (hne : cos (cur * √lor / (kap * ar) * d / 2) ≠ 0) :
    t0 * cos (cur * √lor / (kap * ar) * (d / 2)) / cos (cur * √lor / (kap * ar) * d / 2) = t0 := by
  grind

/-- For the current law g·vs·arctan(v/vs), the derivative of the current with respect to the voltage is g/(1 + v²/vs²) at every positive voltage v. -/
theorem differential_conductance_of_arctan_current_law (v vs g : ℝ) (hv : 0 < v) (hvs : 0 < vs) (hg : 0 < g) :
    deriv (fun v ↦ g * vs * arctan (v / vs)) v = g / (1 + v ^ 2 / vs ^ 2) := by
  have hder : HasDerivAt (fun v ↦ g * vs * arctan (v / vs)) _ v :=
    ((hasDerivAt_id' _).div_const vs).arctan.const_mul (g * vs)
  rw [hder.deriv]
  field_simp

end EndTemperatureAndDifferentialConductanceOf
